import Mathlib

/-!
# Silicon monoxide from a hot quartz liner and silicon uptake in AlN

Hydrogen flowing over hot quartz forms silicon monoxide by SiO₂ + H₂ ⇌ SiO + H₂O, and some of the silicon enters a growing AlN layer. The gases are ideal, the quartz is pure, and the gas leaves the liner in equilibrium with it. Hydrogen is in excess at pressure p, and W is the fed water pressure. The reaction is the only source of SiO, whose pressure is xs, and the water pressure is W + xs. The equilibrium constant in pressure units is k = xs·(W + xs)/p.

The silicon concentration in the layer is the uptake coefficient times the SiO pressure. Two runs at the same temperature, hydrogen pressure and uptake coefficient give the concentrations c0 without fed water and c1 with fed water at pressure W. The uptake coefficient is then (c0² − c1²)/(W·c1). The abbreviation gs stands for (c0² + c1²)/(c0² − c1²).
-/

open Real

namespace SiliconMonoxideFromAHotQuartz

/-- At fixed fed water pressure and equilibrium constant, the logarithmic derivative of the SiO pressure with respect to the logarithm of the hydrogen pressure is (W + xs)/(W + 2·xs). -/
theorem sio_pressure_exponent_in_hydrogen_pressure (W k p xs : ℝ) (hW : 0 < W) (hk : 0 < k) (hp : 0 < p) (hne : xs ≠ 0)
    (hne1 : W + 2 * xs ≠ 0) (exs : xs = ((-W) + √(W ^ 2 + 4 * k * p)) / 2) :
    p * deriv (fun p ↦ ((-W) + √(W ^ 2 + 4 * k * p)) / 2) p / xs = (W + xs) / (W + 2 * xs) := by
  subst exs
  have hder : HasDerivAt (fun p ↦ ((-W) + √(W ^ 2 + 4 * k * p)) / 2) _ p :=
    (((((hasDerivAt_id' _).const_mul (4 * k)).const_add (W ^ 2)).sqrt (by positivity)).const_add (-W)).div_const 2
  rw [hder.deriv]
  grind

/-- The derivative of the logarithm of the inferred uptake coefficient with respect to the logarithm of the dry-run silicon concentration is 1 + gs, with the wet-run concentration and the fed water pressure held fixed. -/
theorem uptake_coefficient_sensitivity_to_dry_concentration (W c0 c1 gs : ℝ) (hW : 0 < W) (hc0 : 0 < c0) (hc1 : 0 < c1) (hne : c0 ^ 2 - c1 ^ 2 ≠ 0)
    (egs : gs = (c0 ^ 2 + c1 ^ 2) / (c0 ^ 2 - c1 ^ 2)) :
    c0 * deriv (fun c0 ↦ log ((c0 ^ 2 - c1 ^ 2) / (W * c1))) c0 = 1 + gs := by
  subst egs
  have hder : HasDerivAt (fun c0 ↦ log ((c0 ^ 2 - c1 ^ 2) / (W * c1))) _ c0 :=
    ((((hasDerivAt_id' _).fun_pow 2).sub_const (c1 ^ 2)).div_const (W * c1)).log (by positivity)
  rw [hder.deriv]
  field_simp
  ring

/-- The derivative of the logarithm of the inferred uptake coefficient with respect to the logarithm of the wet-run silicon concentration is −gs, with the dry-run concentration and the fed water pressure held fixed. -/
theorem uptake_coefficient_sensitivity_to_wet_concentration (W c0 c1 gs : ℝ) (hW : 0 < W) (hc0 : 0 < c0) (hc1 : 0 < c1) (hne : c0 ^ 2 - c1 ^ 2 ≠ 0)
    (egs : gs = (c0 ^ 2 + c1 ^ 2) / (c0 ^ 2 - c1 ^ 2)) :
    c1 * deriv (fun c1 ↦ log ((c0 ^ 2 - c1 ^ 2) / (W * c1))) c1 = -gs := by
  subst egs
  have hder : HasDerivAt (fun c1 ↦ log ((c0 ^ 2 - c1 ^ 2) / (W * c1))) _ c1 :=
    ((((hasDerivAt_id' _).fun_pow 2).const_sub (c0 ^ 2)).fun_div ((hasDerivAt_id' _).const_mul W) (by positivity)).log (by positivity)
  rw [hder.deriv]
  field_simp
  ring

end SiliconMonoxideFromAHotQuartz
